import Mathlib

/-!
# Spin-rotation coupling and paramagnetic shielding in a linear molecule

A rigid linear ¹Σ molecule rotating with angular velocity ω perpendicular to its axis produces the field βω at nucleus K. In SI units, kap is μ₀/(4π), ech the elementary charge, mel the electron mass, rsym the classical electron radius, bsym is β, and spsym the perpendicular paramagnetic shielding (gauge origin K). Usum is ∑Z_N/R_NK, the other nuclei's charge numbers over their distances from K. Sper is 2Re∑⟨0|Λₓ|n⟩⟨n|Lₓ|0⟩/(Eₙ−E₀) over excited states, with x perpendicular to the axis; L and Λ sum s×p and (s×p)/|s|³ over electrons with momentum p and position s from K. The first-order expressions for bsym and spsym are premises.

The rotor Lagrangian is Θω²/2 + βμ⊥ω, with μ⊥ the magnetic moment of K perpendicular to the axis. Thm is the moment of inertia Θ, Jm the conjugate angular momentum ħJ, and bm is βμ⊥, all treated as scalars.
-/

open Real

namespace SpinRotationCouplingAndParamagneticShielding

/-- Given β = κeU − κeS⊥/mₑ, rₑ = κe²/mₑ and σᵖ⊥ = −rₑS⊥/(2mₑ), with κ = μ₀/(4π), e, mₑ, the excited-state sum S⊥ and the nuclear sum U all positive, the field at the nucleus per unit angular velocity is β = (2mₑ/e)(σᵖ⊥ + rₑU/2). -/
theorem rotational_field_coefficient_in_terms_of_paramagnetic_shielding (kap ech mel Sper Usum bsym rsym spsym : ℝ) (hkap : 0 < kap) (hech : 0 < ech)
    (hmel : 0 < mel) (hSper : 0 < Sper) (hUsum : 0 < Usum)
    (ebsym : bsym = kap * ech * Usum - kap * ech * Sper / mel)
    (ersym : rsym = kap * ech ^ 2 / mel) (espsym : spsym = (-rsym) * Sper / (2 * mel)) :
    bsym = 2 * mel / ech * (spsym + rsym * Usum / 2) := by
  subst espsym ersym ebsym
  field_simp
  ring

/-- For positive scalars Θ, ħJ and βμ⊥, the Legendre transform ħJω − Θω²/2 − βμ⊥ω of the rotor Lagrangian, evaluated at ω = (ħJ − βμ⊥)/Θ, equals (ħJ − βμ⊥)²/(2Θ). -/
theorem rotor_legendre_transform_with_nuclear_moment (Thm Jm bm : ℝ) (hThm : 0 < Thm) (hJm : 0 < Jm) (hbm : 0 < bm) :
    Jm * ((Jm - bm) / Thm) - Thm * ((Jm - bm) / Thm) ^ 2 / 2 - bm * ((Jm - bm) / Thm) = (Jm - bm) ^ 2 / (2 * Thm) := by
  field_simp
  ring

end SpinRotationCouplingAndParamagneticShielding
